import Mathlib

/-!
# Plane-wave elements of a Slater correlation factor and its kinetic-energy commutator

Two opposite-spin electrons occupy plane waves in a periodic cubic cell of volume W and wave-vector spacing k (Hartree atomic units). Along one axis, p1 and p2 are their wave-vector components and qx is the momentum-transfer component.

A two-state model couples the pair state (k, −k) along z to ((n+1)k, −(n+1)k), with transfer q = nk and kinetic gap Ds = n(n+2)k². The correlation factor is F(r) = −exp(−ar)/(2a), with electron separation r and decay constant a. Taken as premises are its element between these states, Fs = −4π/(W(q²+a²)²), the Coulomb element vs = 4π/(Wq²), and taus = −4π/(Wq⁴), the large-n form of the upper state's relative amplitude in the model's ground state. With T the kinetic energy, Ds·Fs is the element of the commutator [T, F] from the lower to the upper state.
-/

open Real

namespace PlaneWaveElementsOfASlater

/-- When the electrons' wave-vector components along one axis change from p1 and p2 to p1 + qx and p2 − qx, the pair's kinetic energy along that axis changes by qx² + qx(p1 − p2). -/
theorem kinetic_energy_change_along_one_axis (p1 p2 qx : ℝ) :
    ((p1 + qx) ^ 2 + (p2 - qx) ^ 2 - p1 ^ 2 - p2 ^ 2) / 2 = qx ^ 2 + qx * (p1 - p2) := by
  ring

/-- The ratio of the correlation-factor element Fs to the asymptotic amplitude taus equals q⁴/(q² + a²)², where q = nk. -/
theorem slater_element_over_asymptotic_amplitude (a k W n Fs taus : ℝ) (ha : 0 < a) (hk : 0 < k) (hW : 0 < W) (hn : 0 < n)
    (hne : taus ≠ 0) (eFs : Fs = (-4) * π / (W * (n ^ 2 * k ^ 2 + a ^ 2) ^ 2))
    (etaus : taus = (-4) * π / (W * n ^ 4 * k ^ 4)) :
    Fs / taus = (n * k) ^ 4 / ((n * k) ^ 2 + a ^ 2) ^ 2 := by
  subst etaus eFs
  field_simp

/-- Minus the commutator element Ds·Fs, divided by the Coulomb element vs, equals (n + 2)/n times the ratio Fs/taus. -/
theorem commutator_to_coulomb_ratio (a k W n Ds Fs taus vs : ℝ) (ha : 0 < a) (hk : 0 < k) (hW : 0 < W) (hn : 0 < n)
    (hne : taus ≠ 0) (eDs : Ds = n * (n + 2) * k ^ 2)
    (eFs : Fs = (-4) * π / (W * (n ^ 2 * k ^ 2 + a ^ 2) ^ 2))
    (etaus : taus = (-4) * π / (W * n ^ 4 * k ^ 4)) (evs : vs = 4 * π / (W * n ^ 2 * k ^ 2)) :
    (-Ds) * Fs / vs = (n + 2) / n * Fs / taus := by
  subst evs etaus eFs eDs
  field_simp

end PlaneWaveElementsOfASlater
